import Mathlib

/-!
# Apparent activation energy of an entropy-driven silicide nucleation

NiSi₂ nucleates by the endothermic reaction NiSi + Si → NiSi₂, which is favourable above the equilibrium temperature Tc. A nucleus of size r has the volume om·r³ and the net interfacial energy eta·r². Its formation releases the Gibbs energy gd per unit volume of NiSi₂, and its critical size is rc = 2·eta/(3·om·gd).

With gd proportional to T − Tc, where T is the absolute temperature, the nucleation barrier is b/(T − Tc)² with a constant b. The nucleation rate is J = J₀·exp(−(Q + b/(T − Tc)²)/(kk·T)), with a constant prefactor J₀, the constant activation energy Q of the atomic growth step and the Boltzmann constant kk. The apparent activation energy Ea = Q + b/(T − Tc)² + 2·T·b/(T − Tc)³ is the negative slope of ln(J/J₀) against 1/(kk·T).
-/

open Real

namespace ApparentActivationEnergyOfAnEntropy

/-- The work of forming a nucleus of the critical size rc is 4·eta³/(27·om²·gd²). -/
theorem work_at_critical_size (eta om gd rc : ℝ) (heta : 0 < eta) (hom : 0 < om) (hgd : 0 < gd)
    (erc : rc = 2 * eta / (3 * om * gd)) :
    eta * rc ^ 2 - om * gd * rc ^ 3 = 4 * eta ^ 3 / (27 * om ^ 2 * gd ^ 2) := by
  subst erc
  field_simp
  ring

/-- The sum of ln(J/J₀) and Ea/(kk·T), which is the logarithm of the ratio of the apparent prefactor to J₀, equals 2·b/(kk·(T − Tc)³). -/
theorem log_apparent_prefactor_ratio (T Tc Q b kk Ea : ℝ) (hT : 0 < T) (hTc : 0 < Tc) (hQ : 0 < Q) (hb : 0 < b) (hkk : 0 < kk)
    (hne : (T - Tc) ^ 2 ≠ 0) (hne1 : (T - Tc) ^ 3 ≠ 0) (hne2 : (1 / (1 / T) - Tc) ^ 2 ≠ 0)
    (hne3 : kk * (T - Tc) ^ 3 ≠ 0)
    (eEa : Ea = Q + b / (T - Tc) ^ 2 + 2 * T * b / (T - Tc) ^ 3) :
    (-(Q + b / (1 / (1 / T) - Tc) ^ 2)) * (1 / T) / kk + Ea / (kk * T) = 2 * b / (kk * (T - Tc) ^ 3) := by
  subst eEa
  field_simp
  ring

/-- The derivative of the apparent activation energy with respect to the temperature T is −6·T·b/(T − Tc)⁴. -/
theorem deriv_apparent_activation_energy (T Tc Q b : ℝ) (hT : 0 < T) (hTc : 0 < Tc) (hQ : 0 < Q) (hb : 0 < b)
    (hne : (T - Tc) ^ 2 ≠ 0) (hne1 : (T - Tc) ^ 3 ≠ 0) (hne2 : (T - Tc) ^ 4 ≠ 0) :
    deriv (fun T ↦ Q + b / (T - Tc) ^ 2 + 2 * T * b / (T - Tc) ^ 3) T = (-6) * T * b / (T - Tc) ^ 4 := by
  have hder : HasDerivAt (fun T ↦ Q + b / (T - Tc) ^ 2 + 2 * T * b / (T - Tc) ^ 3) _ T :=
    (((hasDerivAt_const _ b).fun_div (((hasDerivAt_id' _).sub_const Tc).fun_pow 2) hne).const_add Q).fun_add ((((hasDerivAt_id' _).const_mul 2).mul_const b).fun_div (((hasDerivAt_id' _).sub_const Tc).fun_pow 3) hne1)
  rw [hder.deriv]
  grind

/-- The nucleation barrier b/(T − Tc)² equals the difference Ea − Q multiplied by (T − Tc)/(3·T − Tc). -/
theorem barrier_from_apparent_activation_energy (T Tc Q b Ea : ℝ) (hT : 0 < T) (hTc : 0 < Tc) (hQ : 0 < Q) (hb : 0 < b)
    (hne : (T - Tc) ^ 2 ≠ 0) (hne1 : (T - Tc) ^ 3 ≠ 0) (hne2 : 3 * T - Tc ≠ 0)
    (eEa : Ea = Q + b / (T - Tc) ^ 2 + 2 * T * b / (T - Tc) ^ 3) :
    (Ea - Q) * (T - Tc) / (3 * T - Tc) = b / (T - Tc) ^ 2 := by
  subst eEa
  grind

end ApparentActivationEnergyOfAnEntropy
